import Mathlib

/-!
# Variance of the monolayer number in droplet-fed nanowires

A nanowire grows from a droplet that receives solute at a constant rate, sufficient for r monolayers per unit time. Each nucleation completes one monolayer at once and removes its atoms from the droplet. ep is the ratio of the atoms in one monolayer to the solute atoms in the droplet at time t = 0. The nucleation rate is proportional to the solute content: after k monolayers it is r·(1 − ep·(k − r·t)), and states with negative solute content are neglected. V is the variance of k at time t, starting from zero. A deviation of k from its mean relaxes on average at the rate ep·r, and its square at 2·ep·r. Vw is the incorrect variance obtained by using ep·r for the square as well.
-/

open Real

namespace VarianceOfTheMonolayerNumberIn

/-- The incorrect variance Vw satisfies the rate equation with a source term r and relaxation at the rate ep·r. -/
theorem incorrect_variance_satisfies_equation_with_single_relaxation_rate (t r ep Vw : ℝ) (ht : 0 < t) (hr : 0 < r) (hep : 0 < ep)
    (eVw : Vw = (1 - exp ((-ep) * r * t)) / ep) :
    deriv (fun t ↦ (1 - exp ((-ep) * r * t)) / ep) t = r - ep * r * Vw := by
  subst eVw
  have hder : HasDerivAt (fun t ↦ (1 - exp ((-ep) * r * t)) / ep) _ t :=
    (((hasDerivAt_id' _).const_mul ((-ep) * r)).exp.const_sub 1).div_const ep
  rw [hder.deriv]
  field_simp
  ring

/-- The variance V = (1 − exp(−2·ep·r·t))/(2·ep) satisfies the rate equation with a source term r and relaxation at the rate 2·ep·r. -/
theorem variance_satisfies_equation_with_doubled_relaxation_rate (t r ep V : ℝ) (ht : 0 < t) (hr : 0 < r) (hep : 0 < ep)
    (eV : V = (1 - exp ((-2) * ep * r * t)) / (2 * ep)) :
    deriv (fun t ↦ (1 - exp ((-2) * ep * r * t)) / (2 * ep)) t = r - 2 * ep * r * V := by
  subst eV
  have hder : HasDerivAt (fun t ↦ (1 - exp ((-2) * ep * r * t)) / (2 * ep)) _ t :=
    (((hasDerivAt_id' _).const_mul ((-2) * ep * r)).exp.const_sub 1).div_const (2 * ep)
  rw [hder.deriv]
  field_simp
  ring

end VarianceOfTheMonolayerNumberIn
